import Mathlib

/-!
# Density-of-states capacitance of a two-dimensional channel: derivatives in density and thermal energy

Electrons in equilibrium occupy one parabolic subband of a two-dimensional channel. The density of states d, per area and energy with spin and valleys included, is constant above the subband bottom and independent of temperature. The density-of-states capacitance per area is the change of the magnitude of the electron charge per change of the electrostatic potential at the channel. It is taken in two equivalent forms, q1²·d·(1 − exp(−v/(d·th))) and q1²·d/(1 + exp(−x/th)). Here q1 is the elementary charge, v the number of electrons per area, th the thermal energy (Boltzmann's constant times temperature), and x the Fermi level minus the energy of the subband bottom. The symbol a stands for v/d, an energy.
-/

open Real

namespace DensityOfStatesCapacitanceOfA

/-- At fixed thermal energy, the derivative of the density-of-states capacitance with respect to the electron density is (q1²/th)·exp(−v/(d·th)). -/
theorem deriv_capacitance_wrt_density (d th v q1 : ℝ) (hd : 0 < d) (hth : 0 < th) (hv : 0 < v) (hq1 : 0 < q1) :
    deriv (fun v ↦ q1 ^ 2 * d * (1 - exp ((-v) / (d * th)))) v = q1 ^ 2 / th * exp ((-v) / (d * th)) := by
  have hder : HasDerivAt (fun v ↦ q1 ^ 2 * d * (1 - exp ((-v) / (d * th)))) _ v :=
    (((hasDerivAt_id' _).fun_neg.div_const (d * th)).exp.const_sub 1).const_mul (q1 ^ 2 * d)
  rw [hder.deriv]
  field_simp

/-- At fixed electron density, the capacitance divided by q1²·d has the derivative −(a/th²)·exp(−a/th) with respect to the thermal energy. -/
theorem deriv_capacitance_fraction_wrt_thermal_energy_at_fixed_density (th a : ℝ) (hth : 0 < th) (ha : 0 < a) :
    deriv (fun th ↦ 1 - exp ((-a) / th)) th = (-(a / th ^ 2)) * exp ((-a) / th) := by
  have hder : HasDerivAt (fun th ↦ 1 - exp ((-a) / th)) _ th :=
    ((hasDerivAt_const _ (-a)).fun_div (hasDerivAt_id' _) (by positivity)).exp.const_sub 1
  rw [hder.deriv]
  ring

/-- At a fixed distance x of the Fermi level from the subband bottom, the capacitance divided by q1²·d has the derivative −(x/th²)·exp(−x/th)/(1 + exp(−x/th))² with respect to the thermal energy. -/
theorem deriv_capacitance_fraction_wrt_thermal_energy_at_fixed_fermi_offset (th x : ℝ) (hth : 0 < th) :
    deriv (fun th ↦ 1 / (1 + exp ((-x) / th))) th = (-(x / th ^ 2)) * exp ((-x) / th) / (1 + exp ((-x) / th)) ^ 2 := by
  have hder : HasDerivAt (fun th ↦ 1 / (1 + exp ((-x) / th))) _ th :=
    (hasDerivAt_const _ 1).fun_div (((hasDerivAt_const _ (-x)).fun_div (hasDerivAt_id' _) (by positivity)).exp.const_add 1) (by positivity)
  rw [hder.deriv]
  ring

end DensityOfStatesCapacitanceOfA
